import Mathlib

/-!
# Two derivative identities for the effectiveness factor of a spherical pellet

A dilute gas diffuses into an isothermal porous sphere of radius R, with constant diffusivity D and fixed surface concentration, and is consumed with first-order rate constant k. In both theorems z is real and positive and can be read as the Thiele modulus R√(k/D). The steady-state effectiveness factor is η = 3L(z)/z, where L(z) = coth z − 1/z and coth z is written cosh z / sinh z. The Mittag-Leffler expansion of coth gives η as the sum of 6/(z² + π²n²) over n ≥ 1. The part omitted after N terms lies between T(N+1) and T(N), where T(s) = (6/(πz)) arctan(z/(πs)) is the integral of 6/(z² + π²ν²) over ν from s to ∞. Thus s > 0 is the lower limit of a continuous summation index. The theorems prove only identities for the derivatives dL/dz and dT/ds.
-/

open Real

namespace TwoDerivativeIdentitiesForTheEffectiveness

/-- For real z > 0, the function L(z) = coth z − 1/z satisfies the differential equation dL/dz + 2L/z = 1 − L². -/
theorem coth_sub_inv_satisfies_riccati_equation (z : ℝ) (hz : 0 < z) :
    deriv (fun z ↦ cosh z / sinh z - 1 / z) z + 2 * (cosh z / sinh z - 1 / z) / z = 1 - (cosh z / sinh z - 1 / z) ^ 2 := by
  have hder : HasDerivAt (fun z ↦ cosh z / sinh z - 1 / z) _ z :=
    ((hasDerivAt_id' _).cosh.fun_div (hasDerivAt_id' _).sinh (by positivity)).fun_sub ((hasDerivAt_const _ 1).fun_div (hasDerivAt_id' _) (by positivity))
  rw [hder.deriv]
  field_simp
  ring

/-- For a fixed Thiele modulus z > 0 and for s > 0, the derivative of T(s) = (6/(πz)) arctan(z/(πs)) with respect to s is −6/(z² + π²s²). This is minus the term of the series for the effectiveness factor, with s in place of the index n. -/
theorem deriv_arctan_tail_eq_neg_pole_term (z s : ℝ) (hz : 0 < z) (hs : 0 < s) :
    deriv (fun s ↦ 6 / (π * z) * arctan (z / (π * s))) s = (-6) / (z ^ 2 + π ^ 2 * s ^ 2) := by
  have hder : HasDerivAt (fun s ↦ 6 / (π * z) * arctan (z / (π * s))) _ s :=
    ((hasDerivAt_const _ z).fun_div ((hasDerivAt_id' _).const_mul π) (by positivity)).arctan.const_mul (6 / (π * z))
  rw [hder.deriv]
  field_simp
  ring

end TwoDerivativeIdentitiesForTheEffectiveness
